import Mathlib

/-!
# Copper and acid in a plating bath with an inert anode and drag-out

A well-mixed bath of CuSO₄ and H₂SO₄, kept at constant volume W by adding water, plates copper, evolves oxygen at an inert anode and is fed with CuO. Cathode current that deposits no copper evolves hydrogen. No acid is added. Bath is carried out (drag-out) at the constant volume rate W·uu, so uu is the fraction of the volume removed per unit time. The constant nn is the molar rate of CuO dissolution minus that of copper deposition; it also equals the net molar rate of acid consumption. At time th, Csol and Asol are the molar concentrations of copper and acid (half of all acidic protons, free or bound). Their initial values are p0 and b0; p1 and b1 are their readings at the end of the run. The theorems take W, uu, nn, th, p0, b0, p1 and b1 positive.
-/

open Real

namespace CopperAndAcidInAPlating

/-- The copper concentration Csol = p0·exp(−uu·th) + nn/(W·uu)·(1 − exp(−uu·th)) satisfies the copper balance W·dCsol/dth = nn − W·uu·Csol: net supply by the reactions minus loss by drag-out. -/
theorem copper_concentration_satisfies_copper_balance (p0 W uu nn th Csol : ℝ) (hp0 : 0 < p0) (hW : 0 < W) (huu : 0 < uu) (hnn : 0 < nn)
    (hth : 0 < th)
    (eCsol : Csol = p0 * exp ((-uu) * th) + nn / (W * uu) * (1 - exp ((-uu) * th))) :
    W * deriv (fun th ↦ p0 * exp ((-uu) * th) + nn / (W * uu) * (1 - exp ((-uu) * th))) th = nn - W * uu * Csol := by
  subst eCsol
  have hder : HasDerivAt (fun th ↦ p0 * exp ((-uu) * th) + nn / (W * uu) * (1 - exp ((-uu) * th))) _ th :=
    (((hasDerivAt_id' _).const_mul (-uu)).exp.const_mul p0).fun_add ((((hasDerivAt_id' _).const_mul (-uu)).exp.const_sub 1).const_mul (nn / (W * uu)))
  rw [hder.deriv]
  field_simp
  ring

/-- The acid concentration Asol = b0·exp(−uu·th) − nn/(W·uu)·(1 − exp(−uu·th)) satisfies the acid balance W·dAsol/dth = −nn − W·uu·Asol, with losses to the reactions and to drag-out. -/
theorem acid_concentration_satisfies_acid_balance (b0 W uu nn th Asol : ℝ) (hb0 : 0 < b0) (hW : 0 < W) (huu : 0 < uu) (hnn : 0 < nn)
    (hth : 0 < th)
    (eAsol : Asol = b0 * exp ((-uu) * th) - nn / (W * uu) * (1 - exp ((-uu) * th))) :
    W * deriv (fun th ↦ b0 * exp ((-uu) * th) - nn / (W * uu) * (1 - exp ((-uu) * th))) th = (-nn) - W * uu * Asol := by
  subst eAsol
  have hder : HasDerivAt (fun th ↦ b0 * exp ((-uu) * th) - nn / (W * uu) * (1 - exp ((-uu) * th))) _ th :=
    (((hasDerivAt_id' _).const_mul (-uu)).exp.const_mul b0).fun_sub ((((hasDerivAt_id' _).const_mul (-uu)).exp.const_sub 1).const_mul (nn / (W * uu)))
  rw [hder.deriv]
  field_simp
  ring

/-- For these copper and acid concentrations, the total sulfate concentration Csol + Asol equals (p0 + b0)·exp(−uu·th), which does not depend on the net reaction rate nn. -/
theorem total_sulfate_decays_exponentially (p0 b0 W uu nn th Asol Csol : ℝ) (hp0 : 0 < p0) (hb0 : 0 < b0) (hW : 0 < W)
    (huu : 0 < uu) (hnn : 0 < nn) (hth : 0 < th)
    (eAsol : Asol = b0 * exp ((-uu) * th) - nn / (W * uu) * (1 - exp ((-uu) * th)))
    (eCsol : Csol = p0 * exp ((-uu) * th) + nn / (W * uu) * (1 - exp ((-uu) * th))) :
    Csol + Asol = (p0 + b0) * exp ((-uu) * th) := by
  subst eCsol eAsol
  ring

/-- The partial derivatives of the logarithm of the sulfate ratio, ln((p0 + b0)/(p1 + b1)), with respect to the final readings p1 and b1, each multiplied by that reading, sum to −1. Thus, to first order, lowering both final readings by the same fraction ε raises this logarithm by the absolute amount ε. -/
theorem log_sulfate_ratio_weighted_derivatives_sum_to_minus_one (p0 b0 p1 b1 : ℝ) (hp0 : 0 < p0) (hb0 : 0 < b0) (hp1 : 0 < p1) (hb1 : 0 < b1) :
    -(p1 * deriv (fun p1 ↦ log ((p0 + b0) / (p1 + b1))) p1 + b1 * deriv (fun b1 ↦ log ((p0 + b0) / (p1 + b1))) b1) = 1 := by
  have hder1 : HasDerivAt (fun p1 ↦ log ((p0 + b0) / (p1 + b1))) _ p1 :=
    ((hasDerivAt_const _ (p0 + b0)).fun_div ((hasDerivAt_id' _).add_const b1) (by positivity)).log (by positivity)
  have hder2 : HasDerivAt (fun b1 ↦ log ((p0 + b0) / (p1 + b1))) _ b1 :=
    ((hasDerivAt_const _ (p0 + b0)).fun_div ((hasDerivAt_id' _).const_add p1) (by positivity)).log (by positivity)
  rw [hder1.deriv, hder2.deriv]
  field_simp
  ring

end CopperAndAcidInAPlating
